import Mathlib

/-!
# Work from black-body radiation: the Petela–Landsberg bound and a black absorber

Black-body radiation of temperature T, with pressure equal to one third of its energy density, fills the front hemisphere of a black absorber at temperature Tₐ with an insulated back. The absorber emits black-body radiation of its own temperature, and the net absorbed energy drives a reversible engine that rejects heat to surroundings at T₀, where T₀ < Tₐ < T.

In the theorems, x = T₀/T and y = Tₐ/T, so x/y = T₀/Tₐ. Work is counted per unit of incident radiant energy. Its upper limit for any converter is the Petela–Landsberg bound ψ(x), with ψ(z) = 1 − 4z/3 + z⁴/3. The absorber with its engine delivers (1 − y⁴)(1 − x/y). Entropy flows are given in units of the incident energy flux divided by T.
-/

open Real

namespace WorkFromBlackBodyRadiationThe

/-- The Carnot fraction 1 − x minus the Petela–Landsberg bound ψ(x) equals x(1 − x³)/3. -/
theorem carnot_fraction_sub_petela_landsberg_bound (x : ℝ) (hx : 0 < x) :
    1 - x - (1 - 4 / 3 * x + x ^ 4 / 3) = x * (1 - x ^ 3) / 3 := by
  ring

/-- The Petela–Landsberg bound minus the work of the absorber with its engine equals the sum of two terms: the work lost in absorption, (x/y)ψ(y), and the work obtainable from the emitted radiation, y⁴ψ(x/y). -/
theorem bound_sub_absorber_work_eq_absorption_add_emission_loss (x y : ℝ) (hx : 0 < x) (hy : 0 < y) :
    1 - 4 / 3 * x + x ^ 4 / 3 - (1 - y ^ 4) * (1 - x / y) = x / y * (1 - 4 / 3 * y + y ^ 4 / 3) + y ^ 4 * (1 - 4 / 3 * (x / y) + (x / y) ^ 4 / 3) := by
  field_simp
  ring

/-- The entropy leaving the absorber with the heat, (1 − y⁴)/y, minus the net entropy brought in by the radiation, 4(1 − y³)/3, equals ψ(y)/y. -/
theorem entropy_generated_in_absorption (y : ℝ) (hy : 0 < y) :
    (1 - y ^ 4) / y - 4 / 3 * (1 - y ^ 3) = (1 - 4 / 3 * y + y ^ 4 / 3) / y := by
  field_simp
  ring

end WorkFromBlackBodyRadiationThe
